import Mathlib

/-!
# Collision efficiency and energy steps in low-pressure dissociation

Dilute SF₆ dissociates in hot argon at low pressure. Collisions change its internal energy by exponentially distributed steps, with a constant density of states near the dissociation threshold. A molecule that crosses the threshold dissociates before its next collision, and the population below is quasi-steady.

The symbol a is the mean size of a downward energy step, b the mean size of an upward step, and t the thermal energy k_B·T. The symbol z is the collision efficiency, the ratio of the low-pressure rate coefficient to its strong-collision value. In this model z = (a/(a + t))², so that a/t = √z/(1 − √z), and the mean energy change over all collisions is −t·z/(1 − √z).
-/

open Real

namespace CollisionEfficiencyAndEnergyStepsIn

/-- The upward step b = a·t/(a + t) meets the detailed-balance condition for a constant density of states: 1/b exceeds 1/a by 1/t. -/
theorem upward_step_satisfies_detailed_balance (a t b : ℝ) (ha : 0 < a) (ht : 0 < t) (eb : b = a * t / (a + t)) :
    1 / b - 1 / a = 1 / t := by
  subst eb
  field_simp
  ring

/-- For a Boltzmann population kept up to the threshold, the ratio of the crossing rate to the strong-collision rate, a·b/((a + b)·t), equals a/(a + 2t). -/
theorem efficiency_for_undepleted_boltzmann_population (a t b : ℝ) (ha : 0 < a) (ht : 0 < t) (eb : b = a * t / (a + t)) :
    a * b / ((a + b) * t) = a / (a + 2 * t) := by
  subst eb
  field_simp
  ring

/-- The efficiency (a/(a + t))² equals the undepleted value a/(a + 2t) times 1 − c². Here c = t/(a + t) is the fraction of the Boltzmann population that is missing at the threshold. -/
theorem efficiency_eq_undepleted_efficiency_mul_depletion_factor (a t : ℝ) (ha : 0 < a) (ht : 0 < t) :
    (a / (a + t)) ^ 2 = a / (a + 2 * t) * (1 - (t / (a + t)) ^ 2) := by
  field_simp
  ring

/-- The derivative of ln(a/t) with respect to ln z, with a/t = √z/(1 − √z), is 1/(2(1 − √z)). -/
theorem log_log_derivative_of_downward_step_in_efficiency (z : ℝ) (hz : 0 < z) (hne : 1 - √z ≠ 0) (hne1 : 2 * (1 - √z) ≠ 0) :
    z * deriv (fun z ↦ log (√z / (1 - √z))) z = 1 / (2 * (1 - √z)) := by
  have hder : HasDerivAt (fun z ↦ log (√z / (1 - √z))) _ z :=
    (((hasDerivAt_id' _).sqrt (by positivity)).fun_div (((hasDerivAt_id' _).sqrt (by positivity)).const_sub 1) hne).log (by positivity)
  rw [hder.deriv]
  field_simp
  rw [Real.sq_sqrt (by positivity)]
  ring

/-- For the magnitude of the mean energy change over all collisions in units of t, z/(1 − √z), the derivative of its logarithm with respect to ln z is 1 + √z/(2(1 − √z)). -/
theorem log_log_derivative_of_mean_energy_change_in_efficiency (z : ℝ) (hz : 0 < z) (hne : 1 - √z ≠ 0) (hne1 : 2 * (1 - √z) ≠ 0) :
    z * deriv (fun z ↦ log (z / (1 - √z))) z = 1 + √z / (2 * (1 - √z)) := by
  have hder : HasDerivAt (fun z ↦ log (z / (1 - √z))) _ z :=
    ((hasDerivAt_id' _).fun_div (((hasDerivAt_id' _).sqrt (by positivity)).const_sub 1) hne).log (by positivity)
  rw [hder.deriv]
  grind

end CollisionEfficiencyAndEnergyStepsIn
